import Mathlib

/-!
# Catalytic deprotection with acid loss in a chemically amplified resist

During the bake of a chemically amplified EUV resist, acid removes protecting groups from polymer sites. The acid acts as a catalyst and is not used up by deprotection, but it is lost in a separate first-order process. Temperature and film volume are constant, no acid is generated during the bake, and there is no diffusion. The premises are the rate laws dH/dt = −kl·H for the active acid and dM/dt = −ka·H·M for the protected sites, where H and M are numbers per unit volume. H0 and M0 are their values at the start of the bake, and Ht and Mt their values at time t, given by explicit formulas. The positive constants are kl, the acid loss rate constant (inverse time), and ka, the deprotection rate constant (volume per time).
-/

open Real

namespace CatalyticDeprotectionWithAcidLossIn

/-- The acid concentration H0·exp(−kl·t) satisfies the rate law of first-order loss: its time derivative at t > 0 is −kl·Ht. -/
theorem acid_concentration_satisfies_loss_law (kl H0 t Ht : ℝ) (hkl : 0 < kl) (hH0 : 0 < H0) (ht : 0 < t)
    (eHt : Ht = H0 * exp ((-kl) * t)) :
    deriv (fun t ↦ H0 * exp ((-kl) * t)) t = (-kl) * Ht := by
  subst eHt
  have hder : HasDerivAt (fun t ↦ H0 * exp ((-kl) * t)) _ t :=
    ((hasDerivAt_id' _).const_mul (-kl)).exp.const_mul H0
  rw [hder.deriv]
  ring

/-- With the acid concentration Ht = H0·exp(−kl·t), the protected-site density M0·exp(−ka·H0·(1 − exp(−kl·t))/kl) satisfies the deprotection rate law: its time derivative at t > 0 is −ka·Ht·Mt. -/
theorem protected_site_density_satisfies_deprotection_law (ka kl H0 M0 t Ht Mt : ℝ) (hka : 0 < ka) (hkl : 0 < kl) (hH0 : 0 < H0) (hM0 : 0 < M0)
    (ht : 0 < t) (eHt : Ht = H0 * exp ((-kl) * t))
    (eMt : Mt = M0 * exp ((-ka) * H0 * (1 - exp ((-kl) * t)) / kl)) :
    deriv (fun t ↦ M0 * exp ((-ka) * H0 * (1 - exp ((-kl) * t)) / kl)) t = (-ka) * Ht * Mt := by
  subst eMt eHt
  have hder : HasDerivAt (fun t ↦ M0 * exp ((-ka) * H0 * (1 - exp ((-kl) * t)) / kl)) _ t :=
    (((((hasDerivAt_id' _).const_mul (-kl)).exp.const_sub 1).const_mul ((-ka) * H0)).div_const kl).exp.const_mul M0
  rw [hder.deriv]
  field_simp

/-- At time zero, the formula for the protected-site density gives the initial density M0. -/
theorem protected_site_density_at_bake_start (ka kl H0 M0 : ℝ) (hka : 0 < ka) (hkl : 0 < kl) (hH0 : 0 < H0) (hM0 : 0 < M0) :
    M0 * exp ((-ka) * H0 * (1 - exp ((-kl) * 0)) / kl) = M0 := by
  norm_num

end CatalyticDeprotectionWithAcidLossIn
